import Mathlib

/-!
# Dyson's hierarchical Ising model: four-site energy identities and the ratio of two bounds on the transition temperature

In Dyson's hierarchical model, 2^N Ising spins form nested blocks of 2^p sites. Each level-p block (p ≥ 1) contributes −w_p·(its spin sum)² to the energy, with w_p = J·2^(−pa), J > 0, 1 < a < 2.

For four sites, x0, x1, x2, x3 are real site variables, v1 = w₁ weights the blocks {0,1} and {2,3}, and v2 = w₂ weights the whole system. Eq4 is the quadratic form summing w_p·[2^p·Σxᵢ² − (Σxᵢ)²] over these blocks; for spins ±1 it equals the energy plus a constant. e1 is a real shift.

Separately, v = 2^(a−1). The transition temperature lies between a lower bound T₂ and the mean-field temperature T_MF, whose expressions are taken as given: k_B·T₂/J = 2(2−v)/(v−1) and k_B·T_MF/J = 2[1/(v−1) − 1/(2v−1)].
-/

open Real

namespace DysonSHierarchicalIsingModelFour

/-- The four-site quadratic form equals G(x0, x2) + G(x1, x3), with the same function G(y, z) = v2·[4(y² + z²) − 2(y + z)²] for the even and the odd sites, plus one term per block. That term is the block's weight times the squared difference between its even-site and odd-site sums. -/
theorem four_site_form_splits_into_even_and_odd_sites (x0 x1 x2 x3 v1 v2 Eq4 : ℝ) (hv1 : 0 < v1) (hv2 : 0 < v2)
    (eEq4 : Eq4 = v1 * (2 * (x0 ^ 2 + x1 ^ 2 + x2 ^ 2 + x3 ^ 2) - (x0 + x1) ^ 2 - (x2 + x3) ^ 2) + v2 * (4 * (x0 ^ 2 + x1 ^ 2 + x2 ^ 2 + x3 ^ 2) - (x0 + x1 + x2 + x3) ^ 2)) :
    Eq4 = v2 * (4 * (x0 ^ 2 + x2 ^ 2) - 2 * (x0 + x2) ^ 2) + v2 * (4 * (x1 ^ 2 + x3 ^ 2) - 2 * (x1 + x3) ^ 2) + v1 * ((x0 - x1) ^ 2 + (x2 - x3) ^ 2) + v2 * (x0 + x2 - x1 - x3) ^ 2 := by
  subst eEq4
  ring

/-- Replacing x0 by x0 − e1 and x1 by x1 + e1 changes the four-site quadratic form by (2·v1 + 4·v2)·(2·e1² − 2·e1·(x0 − x1)). -/
theorem four_site_form_change_under_opposite_shifts_in_a_pair (x0 x1 x2 x3 e1 v1 v2 Eq4 : ℝ) (hv1 : 0 < v1) (hv2 : 0 < v2)
    (eEq4 : Eq4 = v1 * (2 * (x0 ^ 2 + x1 ^ 2 + x2 ^ 2 + x3 ^ 2) - (x0 + x1) ^ 2 - (x2 + x3) ^ 2) + v2 * (4 * (x0 ^ 2 + x1 ^ 2 + x2 ^ 2 + x3 ^ 2) - (x0 + x1 + x2 + x3) ^ 2)) :
    v1 * (2 * ((x0 - e1) ^ 2 + (x1 + e1) ^ 2 + x2 ^ 2 + x3 ^ 2) - (x0 - e1 + (x1 + e1)) ^ 2 - (x2 + x3) ^ 2) + v2 * (4 * ((x0 - e1) ^ 2 + (x1 + e1) ^ 2 + x2 ^ 2 + x3 ^ 2) - (x0 - e1 + (x1 + e1) + x2 + x3) ^ 2) - Eq4 = (2 * v1 + 4 * v2) * (2 * e1 ^ 2 - 2 * e1 * (x0 - x1)) := by
  subst eEq4
  ring

/-- For v > 0 and nonzero denominators, the ratio of the expressions for T₂ and T_MF equals 1 − 2(v − 1)²/v. -/
theorem ratio_of_lower_bound_to_mean_field_temperature (v : ℝ) (hv : 0 < v) (hne : 2 * (1 / (v - 1) - 1 / (2 * v - 1)) ≠ 0) (hne1 : v - 1 ≠ 0)
    (hne2 : 2 * v - 1 ≠ 0) :
    2 * (2 - v) / (v - 1) / (2 * (1 / (v - 1) - 1 / (2 * v - 1))) = 1 - 2 * (v - 1) ^ 2 / v := by
  grind

end DysonSHierarchicalIsingModelFour
